import Mathlib

/-!
# Sensitivities of a wire's resistance and capacitance formulas to its dc port resistances

A wire is modelled as a ladder of N > 1 nodes, with equal resistors between neighbours, equal capacitances from each node to ground, and equal holding resistors from the two end nodes to ground. Currents enter at the end nodes. At dc, x is the voltage at an end node per unit current into that same node (input resistance), and y is the voltage at the other end node per unit of that current (transfer resistance). The number z is (N + 1)/(3(N − 1)).

Two formulas for this ladder are taken as given. The total series resistance of the wire is R = (x² − y²)/y. Its total capacitance is 4μ/Q, with Q = (x + y)² − z(x − y)², where μ is minus the derivative of the transfer impedance with respect to the complex frequency s, at s = 0.
-/

open Real

namespace SensitivitiesOfAWireSResistance

/-- The derivative of the wire resistance R with respect to the input resistance x, at fixed transfer resistance y, is 2x/y. -/
theorem deriv_wire_resistance_wrt_input_resistance (x y : ℝ) (hx : 0 < x) (hy : 0 < y) :
    deriv (fun x ↦ (x ^ 2 - y ^ 2) / y) x = 2 * x / y := by
  have hder : HasDerivAt (fun x ↦ (x ^ 2 - y ^ 2) / y) _ x :=
    (((hasDerivAt_id' _).fun_pow 2).sub_const (y ^ 2)).div_const y
  rw [hder.deriv]
  ring

/-- The derivative of the wire resistance R with respect to the transfer resistance y, at fixed input resistance x, is −(x²/y² + 1). -/
theorem deriv_wire_resistance_wrt_transfer_resistance (x y : ℝ) (hx : 0 < x) (hy : 0 < y) :
    deriv (fun y ↦ (x ^ 2 - y ^ 2) / y) y = -(x ^ 2 / y ^ 2 + 1) := by
  have hder : HasDerivAt (fun y ↦ (x ^ 2 - y ^ 2) / y) _ y :=
    (((hasDerivAt_id' _).fun_pow 2).const_sub (x ^ 2)).fun_div (hasDerivAt_id' _) (by positivity)
  rw [hder.deriv]
  field_simp
  ring

/-- The derivative of Q, the denominator in the capacitance formula, with respect to the input resistance x is 2(x + y − z(x − y)), with y and z fixed. -/
theorem deriv_capacitance_denominator_wrt_input_resistance (x y z : ℝ) (hx : 0 < x) (hy : 0 < y) (hz : 0 < z) :
    deriv (fun x ↦ (x + y) ^ 2 - z * (x - y) ^ 2) x = 2 * (x + y - z * (x - y)) := by
  have hder : HasDerivAt (fun x ↦ (x + y) ^ 2 - z * (x - y) ^ 2) _ x :=
    (((hasDerivAt_id' _).add_const y).fun_pow 2).fun_sub ((((hasDerivAt_id' _).sub_const y).fun_pow 2).const_mul z)
  rw [hder.deriv]
  ring

/-- The derivative of Q, the denominator in the capacitance formula, with respect to the transfer resistance y is 2(x + y + z(x − y)), with x and z fixed. -/
theorem deriv_capacitance_denominator_wrt_transfer_resistance (x y z : ℝ) (hx : 0 < x) (hy : 0 < y) (hz : 0 < z) :
    deriv (fun y ↦ (x + y) ^ 2 - z * (x - y) ^ 2) y = 2 * (x + y + z * (x - y)) := by
  have hder : HasDerivAt (fun y ↦ (x + y) ^ 2 - z * (x - y) ^ 2) _ y :=
    (((hasDerivAt_id' _).const_add x).fun_pow 2).fun_sub ((((hasDerivAt_id' _).const_sub x).fun_pow 2).const_mul z)
  rw [hder.deriv]
  ring

end SensitivitiesOfAWireSResistance
